import Mathlib

/-!
# Weak-coupling Eliashberg theory: two algebraic identities for the gap shape

Electrons with isotropic, even-frequency singlet pairing couple with strength λ to one undamped Einstein mode of energy ω_E. The density of states is constant and the band infinitely wide; vertex corrections and Coulomb repulsion are omitted. The variables x and y are imaginary-axis frequencies in units of ω_E.

The interaction has the Lorentzian shape f(y) = 1/(1+y²). At weak coupling the renormalization function is 1+λA(x), with A(x) = arctan(x)/x, and the gap, normalized to one at zero frequency, is f(x)[1+λg(x)] to first order.

Let F[h] be the limit of ∫_ε^∞ h(y)dy/y + h(0)ln(ε) as ε→0. The value F[f²] = −1/2 lowers the transition temperature by the factor 1/√e relative to the square-well model. The gap equation gives g = 1−A+1/2+F[Kf]/f, with kernel K(x,y) = [f(x−y)+f(x+y)]/2. The theorems prove algebraic steps only; the integrals are taken as given.
-/

open Real

namespace WeakCouplingEliashbergTheoryTwoAlgebraic

/-- For y > 0, the Lorentzian f(y) = 1/(1+y²) satisfies f(y)² = f(y) − y²f(y)². -/
theorem lorentzian_squared_decomposition (y : ℝ) (hy : 0 < y) :
    1 / (1 + y ^ 2) ^ 2 = 1 / (1 + y ^ 2) - y ^ 2 / (1 + y ^ 2) ^ 2 := by
  field_simp
  ring

/-- For x > 0 and A(x) = arctan(x)/x, the terms of the relative first-order gap correction g(x), namely 1 − A(x), 1/2 and [(3/2)ln(1+x²) − (2−x²)A(x)]/(4+x²), add up to (3/2)[1 + (ln(1+x²) − 4A(x))/(4+x²)]. -/
theorem first_order_gap_correction_terms_collected (x : ℝ) (hx : 0 < x) :
    1 - arctan x / x + 1 / 2 + (3 / 2 * log (1 + x ^ 2) - (2 - x ^ 2) * arctan x / x) / (4 + x ^ 2) = 3 / 2 * (1 + (log (1 + x ^ 2) - 4 * arctan x / x) / (4 + x ^ 2)) := by
  field_simp
  ring

end WeakCouplingEliashbergTheoryTwoAlgebraic
